import Mathlib

/-!
# Cell voltages in a crosspoint memory array with stored charge

In a crosspoint array without select transistors, lines are equipotential and each cell receives its word-line potential minus its bit-line potential. Cell (1,1) is written with its word line at Vs > 0 and its bit line at 0. Unselected word lines are at w, unselected bit lines at b. Cells (1,2) and (2,1) are half-selected, and cell (2,2) is unselected.

Each cell is a planar stack of tunnel oxide, nitride and blocking oxide between ideal conductors of equal work function. A programmed cell holds a fixed electron sheet at mid-nitride, producing a voltage offset Ds > 0. The charge states of cells (1,2), (2,1), (2,2) are s12, s21, s22 (0 erased, 1 programmed). A cell's effective voltage is its applied voltage minus its charge state times Ds. It equals the tunnel-oxide field times the stack's oxide-equivalent thickness, and its magnitude measures disturb.
-/

open Real

namespace CellVoltagesInACrosspointMemory

/-- The voltages across the two half-selected cells, minus the voltage across the unselected cell, add up to the write voltage Vs, whatever the unselected line potentials w and b. -/
theorem cell_voltage_loop_sum_eq_write_voltage (Vs w b : ℝ) (hVs : 0 < Vs) :
    Vs - b + (w - 0) - (w - b) = Vs := by
  ring

/-- The effective voltages of the two half-selected cells, minus that of the unselected cell, add up to Vs − (s12 + s21 − s22)·Ds, whatever the unselected line potentials w and b. -/
theorem effective_voltage_loop_sum_with_stored_charge (Vs Ds w b s12 s21 s22 : ℝ) (hVs : 0 < Vs) (hDs : 0 < Ds) :
    Vs - b - s12 * Ds + (w - s21 * Ds) - (w - b - s22 * Ds) = Vs - (s12 + s21 - s22) * Ds := by
  ring

/-- With unselected word lines at U = (Vs + Ds)/3 and unselected bit lines at Vs − U, the voltage applied across an unselected cell is Ds − U. -/
theorem unselected_cell_voltage_under_offset_sharing_bias (Vs Ds : ℝ) (hVs : 0 < Vs) (hDs : 0 < Ds) :
    (Vs + Ds) / 3 - (Vs - (Vs + Ds) / 3) = Ds - (Vs + Ds) / 3 := by
  ring

end CellVoltagesInACrosspointMemory
